import Mathlib

/-!
# Bohr's stopping force: dependence on ion speed, ion charge and binding frequency

An ion of fixed charge Z₁q moves nonrelativistically along a straight path through independent electrons of mass m and density n, each initially at rest and harmonically bound. Bohr's stopping force, taken here as the premise, is S = (4πn/m)·f, where f = ks²·L/vs² and L = ln(Cs·vs³/(ks·ws)) is Bohr's stopping number. It applies when m·vs³/(ks·ws) is large.

Here vs is the ion's speed, ks = Z₁e² is its Coulomb coupling to an electron (q is the elementary charge and e² = q²/4πε₀), and ws is the electrons' angular binding frequency. The constant Cs = C·m is the electron mass times C = 2exp(−γ) ≈ 1.123, with γ Euler's constant. All four are positive. Each theorem differentiates the reduced stopping force f with respect to one of vs, ks and ws, holding the other quantities fixed.
-/

open Real

namespace BohrSStoppingForceDependenceOn

/-- The ion speed vs times the derivative of the reduced stopping force f with respect to vs equals (ks²/vs²)(3 − 2L), where L is Bohr's stopping number. -/
theorem bohr_stopping_speed_derivative (vs ks ws Cs : ℝ) (hvs : 0 < vs) (hks : 0 < ks) (hws : 0 < ws) (hCs : 0 < Cs) :
    vs * deriv (fun vs ↦ ks ^ 2 * log (Cs * vs ^ 3 / (ks * ws)) / vs ^ 2) vs = ks ^ 2 / vs ^ 2 * (3 - 2 * log (Cs * vs ^ 3 / (ks * ws))) := by
  have hder : HasDerivAt (fun vs ↦ ks ^ 2 * log (Cs * vs ^ 3 / (ks * ws)) / vs ^ 2) _ vs :=
    ((((((hasDerivAt_id' _).fun_pow 3).const_mul Cs).div_const (ks * ws)).log (by positivity)).const_mul (ks ^ 2)).fun_div ((hasDerivAt_id' _).fun_pow 2) (by positivity)
  rw [hder.deriv]
  field_simp
  ring

/-- The coupling ks = Z₁e² times the derivative of the reduced stopping force f with respect to ks equals (ks²/vs²)(2L − 1). -/
theorem bohr_stopping_charge_derivative (vs ks ws Cs : ℝ) (hvs : 0 < vs) (hks : 0 < ks) (hws : 0 < ws) (hCs : 0 < Cs) :
    ks * deriv (fun ks ↦ ks ^ 2 * log (Cs * vs ^ 3 / (ks * ws)) / vs ^ 2) ks = ks ^ 2 / vs ^ 2 * (2 * log (Cs * vs ^ 3 / (ks * ws)) - 1) := by
  have hder : HasDerivAt (fun ks ↦ ks ^ 2 * log (Cs * vs ^ 3 / (ks * ws)) / vs ^ 2) _ ks :=
    (((hasDerivAt_id' _).fun_pow 2).fun_mul (((hasDerivAt_const _ (Cs * vs ^ 3)).fun_div ((hasDerivAt_id' _).mul_const ws) (by positivity)).log (by positivity))).div_const (vs ^ 2)
  rw [hder.deriv]
  field_simp
  ring

/-- The binding frequency ws times the derivative of the reduced stopping force f with respect to ws equals −ks²/vs². -/
theorem bohr_stopping_binding_frequency_derivative (vs ks ws Cs : ℝ) (hvs : 0 < vs) (hks : 0 < ks) (hws : 0 < ws) (hCs : 0 < Cs) :
    ws * deriv (fun ws ↦ ks ^ 2 * log (Cs * vs ^ 3 / (ks * ws)) / vs ^ 2) ws = (-ks ^ 2) / vs ^ 2 := by
  have hder : HasDerivAt (fun ws ↦ ks ^ 2 * log (Cs * vs ^ 3 / (ks * ws)) / vs ^ 2) _ ws :=
    ((((hasDerivAt_const _ (Cs * vs ^ 3)).fun_div ((hasDerivAt_id' _).const_mul ks) (by positivity)).log (by positivity)).const_mul (ks ^ 2)).div_const (vs ^ 2)
  rw [hder.deriv]
  field_simp
  ring

end BohrSStoppingForceDependenceOn
